import Mathlib

/-!
# Current density and sidewall electromigration at a width step in a metal strap

A metal strap of height h and uniform resistivity carries a steady current I, with electrons flowing from width a1 into width a2. The transition is the image of the strip χ = u + iψ, |ψ| ≤ π/2, under the conformal map x + iy = [a1·χ − (a1 − a2) ln(1 + exp χ)]/π, with x along the strap and y across it. The coordinate u is proportional to the electric potential, and ψ = 0 is the centre line. On the sidewall ψ = π/2, with tq = exp(2u), the current density is (I/h)√[(1 + tq)/(a1² + a2²·tq)]. Electromigration drives a sidewall atom flux proportional to it, so for a1 > a2 the wall loses atoms, half of them upstream of the point where the current density equals the mean of its limits I/(a1·h) and I/(a2·h). The width ratio is rr = a1/a2.
-/

open Real

namespace CurrentDensityAndSidewallElectromigrationAt

/-- For positive widths a1 and a2, the position x = [a1·u − (a1 − a2) ln(1 + exp u)]/π on the centre line has derivative (a1 + a2·exp u)/[π(1 + exp u)] with respect to u. -/
theorem width_step_map_deriv_on_centre_line (a1 a2 u : ℝ) (ha1 : 0 < a1) (ha2 : 0 < a2) :
    deriv (fun u ↦ (a1 * u - (a1 - a2) * log (1 + exp u)) / π) u = (a1 + a2 * exp u) / (π * (1 + exp u)) := by
  have hder : HasDerivAt (fun u ↦ (a1 * u - (a1 - a2) * log (1 + exp u)) / π) _ u :=
    (((hasDerivAt_id' _).const_mul a1).fun_sub ((((hasDerivAt_id' _).exp.const_add 1).log (by positivity)).const_mul (a1 - a2))).div_const π
  rw [hder.deriv]
  field_simp
  ring

/-- For positive a1, a2 and tq, the squared sidewall current density divided by (I/h)², namely (1 + tq)/(a1² + a2²·tq), has derivative (a1² − a2²)/(a1² + a2²·tq)² with respect to tq. -/
theorem squared_wall_current_density_deriv (a1 a2 tq : ℝ) (ha1 : 0 < a1) (ha2 : 0 < a2) (htq : 0 < tq) :
    deriv (fun tq ↦ (1 + tq) / (a1 ^ 2 + a2 ^ 2 * tq)) tq = (a1 ^ 2 - a2 ^ 2) / (a1 ^ 2 + a2 ^ 2 * tq) ^ 2 := by
  have hder : HasDerivAt (fun tq ↦ (1 + tq) / (a1 ^ 2 + a2 ^ 2 * tq)) _ tq :=
    ((hasDerivAt_id' _).const_add 1).fun_div (((hasDerivAt_id' _).const_mul (a2 ^ 2)).const_add (a1 ^ 2)) (by positivity)
  rw [hder.deriv]
  ring

/-- For a positive width ratio rr, the value tq = rr²(rr + 3)/(3·rr + 1) satisfies (1 + tq)/(rr² + tq) = (1 + rr)²/(4·rr²). This equation is the squared form of the condition that the sidewall current density equals the mean of its two limits. -/
theorem median_point_satisfies_mean_current_density_condition (rr : ℝ) (hrr : 0 < rr) :
    (1 + rr ^ 2 * (rr + 3) / (3 * rr + 1)) / (rr ^ 2 + rr ^ 2 * (rr + 3) / (3 * rr + 1)) = (1 + rr) ^ 2 / (4 * rr ^ 2) := by
  field_simp
  ring

end CurrentDensityAndSidewallElectromigrationAt
